# Static density response in finitely many orbitals: $\operatorname{tr}(VP_1)\le 0$ for Hermitian $V$ when occupied levels lie below virtual ones

## Orbitals, energies and occupations

The orbitals form an orthonormal basis labelled by a finite index type `n`, and one-particle operators are complex matrices over `n`. Energies are real and carry no fixed unit. The letters $i$ and $j$ denote arbitrary orbitals; in a pair $(i,a)$, $i$ is occupied and $a$ is virtual, that is, unoccupied.

In Lean 4 with Mathlib:

```lean
import Mathlib

open Matrix

namespace DensityMatrixResponse

noncomputable section

variable {n : Type*} [Fintype n] [DecidableEq n]
```

The basis diagonalises the unperturbed Hamiltonian, so $(H_0)_{ij}=e_i\delta_{ij}$, where $e_i$ is the energy of orbital $i$. Degenerate levels are allowed within the occupied set and within the virtual set.

```lean
/-- The unperturbed one-particle Hamiltonian, diagonal with orbital energies `e`. -/
def H0 (e : n → ℝ) : Matrix n n ℂ := Matrix.diagonal fun i => (e i : ℂ)
```

The occupied orbitals form a finite set `occ`. Let $f_i=1$ if $i$ is occupied and $f_i=0$ otherwise. The unperturbed density matrix is the projector $(P_0)_{ij}=f_i\delta_{ij}$, with one electron per occupied orbital. Fractional occupations are not covered.

```lean
/-- The projector on the occupied orbitals. -/
def P0 (occ : Finset n) : Matrix n n ℂ := Matrix.diagonal fun i => if i ∈ occ then 1 else 0
```

## The two first-order conditions

Let a static perturbation $V$ be switched on with strength $\lambda$, and expand the density matrix as $P(\lambda)=P_0+\lambda P_1+\dots$. Two requirements hold at every $\lambda$:

- $P(\lambda)^2=P(\lambda)$, because the electrons stay in a single determinant with occupations 0 and 1;
- $[H_0+\lambda V,\,P(\lambda)]=0$, because the state is stationary.

The terms linear in $\lambda$ are

$$P_1=P_0P_1+P_1P_0,\qquad [H_0,P_1]+[V,P_0]=0.$$

The structure `IsDensityResponse` takes these two equations as the definition of a response; the expansion that motivates them is not formalised. Neither $V$ nor $P_1$ is required to be Hermitian here. The matrix $V$ is the whole first-order change of the Hamiltonian and is given in advance. In a self-consistent theory it would also contain the induced change of the mean field.

```lean
/-- `P1` is a first-order density response to `V`: it satisfies the first-order idempotency
condition and the first-order stationarity condition. -/
structure IsDensityResponse (e : n → ℝ) (occ : Finset n) (V P1 : Matrix n n ℂ) : Prop where
  idempotency : P1 = P0 occ * P1 + P1 * P0 occ
  stationarity : (H0 e * P1 - P1 * H0 e) + (V * P0 occ - P0 occ * V) = 0
```

## Solving for the response

Since $H_0$ and $P_0$ are diagonal, the conditions separate into one pair of equations for each matrix entry:

$$(P_1)_{ij}=(f_i+f_j)(P_1)_{ij},\qquad (e_i-e_j)(P_1)_{ij}+(f_j-f_i)V_{ij}=0.$$

If $i$ and $j$ are both occupied, the first equation reads $(P_1)_{ij}=2(P_1)_{ij}$, so the entry is zero. If both are virtual, it reads $(P_1)_{ij}=0$. For a mixed pair the first equation is empty and the second gives

$$(P_1)_{ia}=\frac{V_{ia}}{e_i-e_a},\qquad (P_1)_{ai}=\frac{V_{ai}}{e_i-e_a}.$$

Both entries have the same denominator, occupied energy minus virtual energy. To write them as one formula, let $g_{ia}=1/(e_i-e_a)$ for $i$ occupied and $a$ virtual, and let $g$ be zero for every other ordered pair. This is `gapInv`.

```lean
/-- The inverse energy difference `1 / (e i - e a)` for `i` occupied and `a` virtual, and zero for
other pairs; meant for `e i ≠ e a` on occupied-virtual pairs. -/
def gapInv (e : n → ℝ) (occ : Finset n) (i a : n) : ℝ :=
  if i ∈ occ ∧ a ∉ occ then 1 / (e i - e a) else 0
```

The candidate response is then $R_{ij}=(g_{ij}+g_{ji})V_{ij}$. At most one of the two weights is nonzero, and their sum is symmetric in $i$ and $j$.

```lean
/-- The sum-over-orbitals response matrix: `V` weighted entrywise by inverse energy differences;
meant for occupied energies that differ from all virtual ones. -/
def response (e : n → ℝ) (occ : Finset n) (V : Matrix n n ℂ) : Matrix n n ℂ :=
  Matrix.of fun i j => ((gapInv e occ i j + gapInv e occ j i : ℝ) : ℂ) * V i j
```

To check that $R$ satisfies both conditions, insert it into the entrywise equations. In the occupied-occupied and virtual-virtual blocks $R_{ij}=0$ and $f_i=f_j$, so both equations hold. In the mixed blocks $f_i+f_j=1$ settles the first equation, and the second reduces to

$$(e_i-e_a)\,\frac{1}{e_i-e_a}\,V_{ia}-V_{ia}=0$$

or to the same identity for $V_{ai}$ with the overall sign reversed. This needs $e_i\ne e_a$, which is the hypothesis `hgap`: no occupied level coincides with a virtual one. The order of the levels does not matter yet.

In the proof, `ext i j` passes to entries and the two `by_cases` split the matrix into its four blocks. In the mixed blocks `linear_combination` multiplies the cancellation identity by the matrix element of $V$.

```lean
/-- If no occupied energy equals a virtual one, the sum-over-orbitals matrix is a first-order
density response. -/
theorem response_isDensityResponse {e : n → ℝ} {occ : Finset n}
    (hgap : ∀ i ∈ occ, ∀ a ∉ occ, e i ≠ e a) (V : Matrix n n ℂ) :
    IsDensityResponse e occ V (response e occ V) := by
  constructor
  · ext i j
    simp only [P0, Matrix.add_apply, Matrix.diagonal_mul, Matrix.mul_diagonal, response,
      Matrix.of_apply]
    by_cases hi : i ∈ occ <;> by_cases hj : j ∈ occ <;> simp [gapInv, hi, hj]
  · ext i j
    simp only [H0, P0, Matrix.add_apply, Matrix.sub_apply, Matrix.diagonal_mul,
      Matrix.mul_diagonal, response, Matrix.of_apply, Matrix.zero_apply]
    by_cases hi : i ∈ occ <;> by_cases hj : j ∈ occ
    · simp [gapInv, hi, hj]
    · have hne : (e i : ℂ) - e j ≠ 0 := sub_ne_zero.mpr (by exact_mod_cast hgap i hi j hj)
      have hk : gapInv e occ i j = 1 / (e i - e j) := by simp [gapInv, hi, hj]
      have hk' : gapInv e occ j i = 0 := by simp [gapInv, hi, hj]
      simp only [hk, hk', hi, hj, if_true, if_false]
      push_cast
      linear_combination V i j * mul_one_div_cancel hne
    · have hne : (e j : ℂ) - e i ≠ 0 := sub_ne_zero.mpr (by exact_mod_cast hgap j hj i hi)
      have hk : gapInv e occ j i = 1 / (e j - e i) := by simp [gapInv, hi, hj]
      have hk' : gapInv e occ i j = 0 := by simp [gapInv, hi, hj]
      simp only [hk, hk', hi, hj, if_true, if_false]
      push_cast
      linear_combination -V i j * mul_one_div_cancel hne
    · simp [gapInv, hi, hj]
```

The candidate is also the only solution. Let $P_1$ be any response and put $D=P_1-R$. The terms in $V$ cancel, leaving

$$D_{ij}=(f_i+f_j)D_{ij},\qquad (e_i-e_j)D_{ij}=0.$$

The first equation gives $D_{ij}=0$ when $i$ and $j$ are both occupied or both virtual. The second gives it for mixed pairs, where $e_i\neq e_j$.

The proof follows this subtraction. The `generalize` step forgets the formula for $R$ and keeps only that $R$ is a response. The equations `a` and `b` are the two conditions for $P_1$, and `a'` and `b'` are those for $R$. The lemma `mul_left_cancel₀` divides by the nonzero energy difference.

```lean
/-- If no occupied energy equals a virtual one, every first-order density response is the
sum-over-orbitals matrix. -/
theorem eq_response {e : n → ℝ} {occ : Finset n} {V P1 : Matrix n n ℂ}
    (hgap : ∀ i ∈ occ, ∀ a ∉ occ, e i ≠ e a) (h : IsDensityResponse e occ V P1) :
    P1 = response e occ V := by
  have hR := response_isDensityResponse hgap V
  generalize response e occ V = R at hR ⊢
  ext i j
  have a := congrFun (congrFun h.idempotency i) j
  have b := congrFun (congrFun h.stationarity i) j
  have a' := congrFun (congrFun hR.idempotency i) j
  have b' := congrFun (congrFun hR.stationarity i) j
  simp only [H0, P0, Matrix.add_apply, Matrix.sub_apply, Matrix.diagonal_mul,
    Matrix.mul_diagonal, Matrix.zero_apply] at a b a' b'
  by_cases hi : i ∈ occ <;> by_cases hj : j ∈ occ <;>
    simp only [hi, hj, if_true, if_false] at a b a' b'
  -- idempotency fixes the diagonal blocks, stationarity the mixed ones
  · linear_combination a' - a
  · have hne : (e i : ℂ) - e j ≠ 0 := sub_ne_zero.mpr (by exact_mod_cast hgap i hi j hj)
    exact mul_left_cancel₀ hne (by linear_combination b - b')
  · have hne : (e j : ℂ) - e i ≠ 0 := sub_ne_zero.mpr (by exact_mod_cast hgap j hj i hi)
    exact mul_left_cancel₀ hne (by linear_combination b' - b)
  · linear_combination a - a'
```

## Reciprocity of two perturbations

Let $P$ be the response to $V$ and $Q$ the response to $W$. With the explicit solution,

$$\operatorname{tr}(WP)=\sum_{i,j}W_{ij}\,(g_{ij}+g_{ji})\,V_{ji}.$$

Exchanging the names $i$ and $j$ leaves the weight unchanged and gives

$$\sum_{i,j}V_{ij}\,(g_{ij}+g_{ji})\,W_{ji}=\operatorname{tr}(VQ).$$

Hermiticity plays no part. If $V$ and $W$ are two Cartesian components of the dipole operator, this is the symmetry of the static polarisability tensor for non-interacting electrons. In the code, `Finset.sum_comm` exchanges the summations and `ring` compares the terms.

```lean
/-- Reciprocity: if no occupied energy equals a virtual one, the trace of `W` with the density
response to `V` equals the trace of `V` with the density response to `W`. -/
theorem reciprocity {e : n → ℝ} {occ : Finset n} {V W P Q : Matrix n n ℂ}
    (hgap : ∀ i ∈ occ, ∀ a ∉ occ, e i ≠ e a)
    (hP : IsDensityResponse e occ V P) (hQ : IsDensityResponse e occ W Q) :
    (W * P).trace = (V * Q).trace := by
  rw [eq_response hgap hP, eq_response hgap hQ]
  simp only [Matrix.trace, Matrix.diag_apply, Matrix.mul_apply, response, Matrix.of_apply]
  rw [Finset.sum_comm]
  refine Finset.sum_congr rfl fun i _ => Finset.sum_congr rfl fun j _ => ?_
  push_cast
  ring
```

## The trace as a sum over occupied-virtual pairs

Now let $V$ be Hermitian, so that $V_{ij}V_{ji}=|V_{ji}|^2$. Then

$$\operatorname{tr}(VP_1)=\sum_{i,j}(g_{ji}+g_{ij})\,|V_{ji}|^2.$$

Because $|V_{ij}|=|V_{ji}|$, renaming the indices shows that the parts with $g_{ji}$ and $g_{ij}$ are equal. The weight $g_{ij}$ is nonzero only for $i$ occupied and $j$ virtual, so

$$\operatorname{tr}(VP_1)=2\sum_{i\in\mathrm{occ}}\ \sum_{a\notin\mathrm{occ}}\frac{|V_{ai}|^2}{e_i-e_a}.$$

In the statement, `occᶜ` is the set of virtual orbitals and `‖V a i‖` is $|V_{ai}|$. The right-hand side is a real number cast into the complex numbers, so the theorem also says that the trace is real.

Within the proof, `hVV` is the Hermiticity identity, `h1` is the double sum, `hs` is the equality of the two parts, and `inner` and `h3` restrict the sums to occupied-virtual pairs.

```lean
/-- If no occupied energy equals a virtual one and `V` is Hermitian, the trace of `V` with its
density response is twice the sum of `|V_ai|² / (e_i - e_a)` over occupied `i` and virtual `a`. -/
theorem trace_formula {e : n → ℝ} {occ : Finset n} {V P1 : Matrix n n ℂ}
    (hgap : ∀ i ∈ occ, ∀ a ∉ occ, e i ≠ e a) (hV : V.IsHermitian)
    (h : IsDensityResponse e occ V P1) :
    (V * P1).trace =
      ((2 * ∑ i ∈ occ, ∑ a ∈ occᶜ, ‖V a i‖ ^ 2 / (e i - e a) : ℝ) : ℂ) := by
  have hVV : ∀ i j, V i j * V j i = ((‖V j i‖ ^ 2 : ℝ) : ℂ) := by
    intro i j
    rw [← hV.apply i j, ← Complex.normSq_eq_norm_sq]
    exact Complex.normSq_eq_conj_mul_self.symm
  have hsym : ∀ i j, ‖V i j‖ = ‖V j i‖ := fun i j => by rw [← hV.apply i j, norm_star]
  have h1 : (V * response e occ V).trace =
      ((∑ i, ∑ j, (gapInv e occ j i + gapInv e occ i j) * ‖V j i‖ ^ 2 : ℝ) : ℂ) := by
    simp only [Matrix.trace, Matrix.diag_apply, Matrix.mul_apply, response, Matrix.of_apply,
      Complex.ofReal_sum]
    refine Finset.sum_congr rfl fun i _ => Finset.sum_congr rfl fun j _ => ?_
    rw [Complex.ofReal_mul, ← hVV i j]
    ring
  -- the two mixed blocks contribute equally
  have hs : ∑ i, ∑ j, gapInv e occ j i * ‖V j i‖ ^ 2 =
      ∑ i, ∑ j, gapInv e occ i j * ‖V j i‖ ^ 2 := by
    rw [Finset.sum_comm]
    refine Finset.sum_congr rfl fun i _ => Finset.sum_congr rfl fun j _ => ?_
    rw [hsym i j]
  -- only occupied-virtual pairs survive
  have inner : ∀ i ∈ occ, ∑ a ∈ occᶜ, ‖V a i‖ ^ 2 / (e i - e a) =
      ∑ a, gapInv e occ i a * ‖V a i‖ ^ 2 := by
    intro i hi
    have hz : ∑ a ∈ occᶜ, gapInv e occ i a * ‖V a i‖ ^ 2 =
        ∑ a, gapInv e occ i a * ‖V a i‖ ^ 2 :=
      Finset.sum_subset (Finset.subset_univ _) fun a _ ha => by
        have ha' : a ∈ occ := by simpa using ha
        simp [gapInv, ha']
    rw [← hz]
    refine Finset.sum_congr rfl fun a ha => ?_
    have hk : gapInv e occ i a = 1 / (e i - e a) := by
      simp [gapInv, hi, Finset.mem_compl.mp ha]
    rw [hk]
    ring
  have h3 : ∑ i ∈ occ, ∑ a ∈ occᶜ, ‖V a i‖ ^ 2 / (e i - e a) =
      ∑ i, ∑ a, gapInv e occ i a * ‖V a i‖ ^ 2 := by
    rw [Finset.sum_congr rfl inner]
    exact Finset.sum_subset (Finset.subset_univ _) fun i _ hi =>
      Finset.sum_eq_zero fun j _ => by simp [gapInv, hi]
  rw [eq_response hgap h, h1, h3]
  congr 1
  simp only [add_mul, Finset.sum_add_distrib, hs]
  ring
```

## The sign of the trace

Assume now that every occupied level lies below every virtual one: $e_i<e_a$. Physically, the electrons fill the lowest levels and an energy gap separates them from the empty ones. Each term of the sum has a nonnegative numerator and a negative denominator, so

$$\operatorname{tr}(VP_1)=2\sum_{i\in\mathrm{occ}}\ \sum_{a\notin\mathrm{occ}}\frac{|V_{ai}|^2}{e_i-e_a}\le 0.$$

For non-interacting electrons at fixed occupation, this trace is the second derivative of the total energy with respect to $\lambda$ at $\lambda=0$, so half of it is the second-order energy of perturbation theory. That reading comes from the usual expansion of the energy, whereas the theorem concerns the trace alone.

The theorem has two parts, the formula for the complex trace and the inequality for the real sum. The strict ordering supplies the inequality $e_i\ne e_a$ that `trace_formula` needs, and `Finset.sum_nonpos`, used once for each summation, gives the sign.

```lean
/-- With every occupied level below every virtual level, the trace of a Hermitian `V` with its
density response is given by the sum over occupied-virtual pairs, and that sum is nonpositive. -/
theorem trace_response_nonpos {e : n → ℝ} {occ : Finset n} {V P1 : Matrix n n ℂ}
    (hgap : ∀ i ∈ occ, ∀ a ∉ occ, e i < e a) (hV : V.IsHermitian)
    (h : IsDensityResponse e occ V P1) :
    (V * P1).trace =
      ((2 * ∑ i ∈ occ, ∑ a ∈ occᶜ, ‖V a i‖ ^ 2 / (e i - e a) : ℝ) : ℂ) ∧
    2 * ∑ i ∈ occ, ∑ a ∈ occᶜ, ‖V a i‖ ^ 2 / (e i - e a) ≤ 0 := by
  refine ⟨trace_formula (fun i hi a ha => (hgap i hi a ha).ne) hV h, ?_⟩
  have hS : ∑ i ∈ occ, ∑ a ∈ occᶜ, ‖V a i‖ ^ 2 / (e i - e a) ≤ 0 :=
    Finset.sum_nonpos fun i hi => Finset.sum_nonpos fun a ha =>
      div_nonpos_of_nonneg_of_nonpos (sq_nonneg _)
        (sub_nonpos.mpr (hgap i hi a (Finset.mem_compl.mp ha)).le)
  linarith
```

## When the trace vanishes

A sum of nonpositive terms is zero only if every term is zero. Since $e_i-e_a\neq0$, a vanishing term means $V_{ai}=0$. Conversely, if all these elements vanish, so does the sum. Hence

$$\operatorname{tr}(VP_1)=0\iff V_{ai}=0\ \text{ for all occupied } i \text{ and virtual } a.$$

If there are no occupied or no virtual orbitals, the right-hand condition is empty and the trace is zero.

The forward direction applies `Finset.sum_eq_zero_iff_of_nonpos` twice, first to the sum over $i$ and then to the sum over $a$.

```lean
/-- With every occupied level below every virtual level, the trace of a Hermitian `V` with its
density response vanishes exactly when `V` does not couple occupied to virtual orbitals. -/
theorem trace_response_eq_zero_iff {e : n → ℝ} {occ : Finset n} {V P1 : Matrix n n ℂ}
    (hgap : ∀ i ∈ occ, ∀ a ∉ occ, e i < e a) (hV : V.IsHermitian)
    (h : IsDensityResponse e occ V P1) :
    (V * P1).trace = 0 ↔ ∀ i ∈ occ, ∀ a ∉ occ, V a i = 0 := by
  have hterm : ∀ i ∈ occ, ∀ a ∈ occᶜ, ‖V a i‖ ^ 2 / (e i - e a) ≤ 0 := fun i hi a ha =>
    div_nonpos_of_nonneg_of_nonpos (sq_nonneg _)
      (sub_nonpos.mpr (hgap i hi a (Finset.mem_compl.mp ha)).le)
  rw [(trace_response_nonpos hgap hV h).1, Complex.ofReal_eq_zero]
  constructor
  · intro h0 i hi a ha
    have hS : ∑ i ∈ occ, ∑ a ∈ occᶜ, ‖V a i‖ ^ 2 / (e i - e a) = 0 := by linarith
    -- a vanishing sum of nonpositive terms vanishes term by term
    have h1 := (Finset.sum_eq_zero_iff_of_nonpos
      (fun i hi => Finset.sum_nonpos (hterm i hi))).mp hS i hi
    have h2 := (Finset.sum_eq_zero_iff_of_nonpos (hterm i hi)).mp h1 a
      (Finset.mem_compl.mpr ha)
    rcases div_eq_zero_iff.mp h2 with h3 | h3
    · exact norm_eq_zero.mp ((pow_eq_zero_iff two_ne_zero).mp h3)
    · exact absurd h3 (sub_neg.mpr (hgap i hi a ha)).ne
  · intro hz
    have hS : ∑ i ∈ occ, ∑ a ∈ occᶜ, ‖V a i‖ ^ 2 / (e i - e a) = 0 :=
      Finset.sum_eq_zero fun i hi => Finset.sum_eq_zero fun a ha => by
        rw [hz i hi a (Finset.mem_compl.mp ha)]
        simp
    rw [hS, mul_zero]
```

## Two coupled levels

Take energies $0$ and $1$, occupy the lower level, and couple the two by a unit off-diagonal element:

$$V=\begin{pmatrix}0&1\\1&0\end{pmatrix},\qquad P_1=\begin{pmatrix}0&-1\\-1&0\end{pmatrix}.$$

The mixed entries of $P_1$ are $1/(0-1)=-1$. The product $VP_1$ is minus the identity matrix, so its trace is $-2$, in agreement with $2\cdot 1^2/(0-1)$. The code numbers the levels 0 and 1, and it verifies the two response conditions entry by entry before evaluating the trace.

```lean
/-- Two levels with energies 0 and 1, the lower one occupied, coupled by a unit off-diagonal
perturbation: an explicit density response, whose trace with the perturbation is -2. -/
theorem isDensityResponse_witness :
    IsDensityResponse ![0, 1] {0} !![0, 1; 1, 0] !![0, -1; -1, 0] ∧
    ((!![0, 1; 1, 0] : Matrix (Fin 2) (Fin 2) ℂ) * !![0, -1; -1, 0]).trace = -2 := by
  refine ⟨⟨?_, ?_⟩, ?_⟩
  · ext i j
    simp only [P0, Matrix.add_apply, Matrix.diagonal_mul, Matrix.mul_diagonal]
    fin_cases i <;> fin_cases j <;> simp
  · ext i j
    simp only [H0, P0, Matrix.add_apply, Matrix.sub_apply, Matrix.diagonal_mul,
      Matrix.mul_diagonal, Matrix.zero_apply]
    fin_cases i <;> fin_cases j <;> simp
  · norm_num [Matrix.trace_fin_two, Matrix.mul_apply, Fin.sum_univ_two]

end

end DensityMatrixResponse
```

```lean
#print axioms DensityMatrixResponse.reciprocity
-- 'DensityMatrixResponse.reciprocity' depends on axioms: [propext, Classical.choice, Quot.sound]
#print axioms DensityMatrixResponse.trace_response_eq_zero_iff
-- 'DensityMatrixResponse.trace_response_eq_zero_iff' depends on axioms: [propext, Classical.choice, Quot.sound]
```
